import Mathlib

/-!
# Pressure, energy density and entropy density of cavity radiation

Isotropic thermal radiation fills a cavity whose walls emit and absorb photons, so the photon number is not conserved and the chemical potential is zero in equilibrium. The absolute temperature is tt > 0. The radiation pressure is taken as aa·tt⁴/3 and is called Pt where it has a name of its own; the constant aa > 0 is the energy per volume divided by tt⁴. The derivative of the pressure is taken with respect to the temperature tt. By the Gibbs–Duhem equation at zero chemical potential, this derivative is the entropy per volume. By the Euler relation, the energy per volume is then tt times this derivative, minus the pressure.
-/

open Real

namespace PressureEnergyDensityAndEntropyDensity

/-- For a radiation pressure of aa·tt⁴/3, the energy density, written as temperature times the temperature derivative of the pressure minus the pressure, is three times the pressure. -/
theorem radiation_energy_density_eq_three_mul_pressure (aa tt Pt : ℝ) (haa : 0 < aa) (htt : 0 < tt) (ePt : Pt = aa * tt ^ 4 / 3) :
    tt * deriv (fun tt ↦ aa * tt ^ 4 / 3) tt - Pt = 3 * Pt := by
  subst ePt
  have hder : HasDerivAt (fun tt ↦ aa * tt ^ 4 / 3) _ tt :=
    (((hasDerivAt_id' _).fun_pow 4).const_mul aa).div_const 3
  rw [hder.deriv]
  ring

/-- The temperature derivative of the radiation pressure aa·tt⁴/3, which is the entropy density, equals 4·aa·tt³/3. -/
theorem radiation_entropy_density_eq_deriv_pressure (aa tt : ℝ) (haa : 0 < aa) (htt : 0 < tt) :
    deriv (fun tt ↦ aa * tt ^ 4 / 3) tt = 4 * aa * tt ^ 3 / 3 := by
  have hder : HasDerivAt (fun tt ↦ aa * tt ^ 4 / 3) _ tt :=
    (((hasDerivAt_id' _).fun_pow 4).const_mul aa).div_const 3
  rw [hder.deriv]
  ring

end PressureEnergyDensityAndEntropyDensity
